import Mathlib

/-!
# Nucleation barrier of a lens at a reacting interface

Two solid parents react at their plane interface, forming a lens of product: two spherical caps on a common rim, cap i inside parent i. Temperature, pressure and chemical potentials are fixed, interface energies are isotropic, and strain and line energy are neglected.

p1, p2 are the product–parent interface energies per area, p12 that between the parents; q is the Gibbs energy released per product volume; ds = p1+p2−p12 and es = (p1−p2)/p12. An arbitrary lens has squared rim radius u, cap heights h1, h2, net interfacial energy Es, volume Vs and work of formation Ws. The critical (stationary) lens, existing for |p1−p2| < p12 < p1+p2, has squared rim radius us, heights h1s, h2s, contact-angle cosines c1s, c2s and work of formation Wang (with angles) or Wc (without); their formulas are taken as given. x is a height shift or a common cap height.
-/

open Real

namespace NucleationBarrierOfALensAt

/-- The work of formation of a lens, Es − q·Vs, divided by π, is u·(ds − q(h1+h2)/2) plus a term pᵢhᵢ² − q·hᵢ³/6 for each cap. -/
theorem lens_work_linear_in_squared_rim_radius (u h1 h2 p1 p2 p12 q Es Vs Ws ds : ℝ) (hu : 0 < u) (hh1 : 0 < h1) (hh2 : 0 < h2)
    (hp1 : 0 < p1) (hp2 : 0 < p2) (hp12 : 0 < p12) (hq : 0 < q)
    (eEs : Es = p1 * π * (u + h1 ^ 2) + p2 * π * (u + h2 ^ 2) - p12 * π * u)
    (eVs : Vs = π * h1 * (3 * u + h1 ^ 2) / 6 + π * h2 * (3 * u + h2 ^ 2) / 6)
    (eWs : Ws = Es - q * Vs) (eds : ds = p1 + p2 - p12) :
    Ws / π = u * (ds - q * (h1 + h2) / 2) + p1 * h1 ^ 2 - q * h1 ^ 3 / 6 + p2 * h2 ^ 2 - q * h2 ^ 3 / 6 := by
  subst eds eWs eVs eEs
  field_simp
  ring

/-- With the contact-angle cosines of the critical lens, the in-plane components of the two cap tensions add up to the tension p12 of the parent interface. -/
theorem in_plane_tension_balance (p1 p2 p12 c1s c2s : ℝ) (hp1 : 0 < p1) (hp2 : 0 < p2) (hp12 : 0 < p12)
    (ec1s : c1s = (p12 ^ 2 + p1 ^ 2 - p2 ^ 2) / (2 * p12 * p1))
    (ec2s : c2s = (p12 ^ 2 + p2 ^ 2 - p1 ^ 2) / (2 * p12 * p2)) :
    p1 * c1s + p2 * c2s = p12 := by
  subst ec2s ec1s
  field_simp
  ring

/-- With the contact-angle cosines of the critical lens, the components of the two cap tensions normal to the plane have equal squares. -/
theorem squared_normal_tension_balance (p1 p2 p12 c1s c2s : ℝ) (hp1 : 0 < p1) (hp2 : 0 < p2) (hp12 : 0 < p12)
    (ec1s : c1s = (p12 ^ 2 + p1 ^ 2 - p2 ^ 2) / (2 * p12 * p1))
    (ec2s : c2s = (p12 ^ 2 + p2 ^ 2 - p1 ^ 2) / (2 * p12 * p2)) :
    p1 ^ 2 * (1 - c1s ^ 2) = p2 ^ 2 * (1 - c2s ^ 2) := by
  subst ec2s ec1s
  field_simp
  ring

/-- The critical height h1s = ds(1−es)/q of cap 1 and the cosine of its contact angle satisfy q·h1s/2 = p1(1−c1s). -/
theorem critical_height_matches_contact_angle (p1 p2 p12 q c1s ds es h1s : ℝ) (hp1 : 0 < p1) (hp2 : 0 < p2) (hp12 : 0 < p12)
    (hq : 0 < q) (ec1s : c1s = (p12 ^ 2 + p1 ^ 2 - p2 ^ 2) / (2 * p12 * p1))
    (eds : ds = p1 + p2 - p12) (ees : es = (p1 - p2) / p12) (eh1s : h1s = ds * (1 - es) / q) :
    q * h1s / 2 = p1 * (1 - c1s) := by
  subst eh1s ees eds ec1s
  field_simp
  ring

/-- The squared rim radius of the critical lens, multiplied by q²/4, equals p1² times the squared sine of the contact angle of cap 1. -/
theorem critical_rim_matches_contact_angle (p1 p2 p12 q c1s ds es us : ℝ) (hp1 : 0 < p1) (hp2 : 0 < p2) (hp12 : 0 < p12)
    (hq : 0 < q) (ec1s : c1s = (p12 ^ 2 + p1 ^ 2 - p2 ^ 2) / (2 * p12 * p1))
    (eds : ds = p1 + p2 - p12) (ees : es = (p1 - p2) / p12)
    (eus : us = ds * (p1 + p2 + p12) * (1 - es ^ 2) / q ^ 2) :
    q ^ 2 * us / 4 = p1 ^ 2 * (1 - c1s ^ 2) := by
  subst eus ees eds ec1s
  field_simp
  ring

/-- The critical work of formation written with the two contact angles equals the closed form written with the three interface energies and q alone. -/
theorem barrier_with_angles_eq_barrier_without_angles (p1 p2 p12 q c1s c2s Wang ds Wc : ℝ) (hp1 : 0 < p1) (hp2 : 0 < p2) (hp12 : 0 < p12)
    (hq : 0 < q) (ec1s : c1s = (p12 ^ 2 + p1 ^ 2 - p2 ^ 2) / (2 * p12 * p1))
    (ec2s : c2s = (p12 ^ 2 + p2 ^ 2 - p1 ^ 2) / (2 * p12 * p2))
    (eWang : Wang = 16 * π * (p1 ^ 3 * (2 + c1s) * (1 - c1s) ^ 2 / 4 + p2 ^ 3 * (2 + c2s) * (1 - c2s) ^ 2 / 4) / (3 * q ^ 2))
    (eds : ds = p1 + p2 - p12)
    (eWc : Wc = π * ds ^ 2 * (2 * (p1 + p2) + p12 - 3 * (p1 - p2) ^ 2 / p12) / (3 * q ^ 2)) :
    Wang = Wc := by
  subst eWc eds eWang ec2s ec1s
  field_simp
  ring

/-- The net interfacial energy of the critical lens, that of its two caps minus that of the removed disc of parent interface, is 3·Wc. -/
theorem critical_interfacial_energy_eq_three_times_barrier (p1 p2 p12 q ds Wc es h1s h2s : ℝ) (hp1 : 0 < p1) (hp2 : 0 < p2) (hp12 : 0 < p12)
    (hq : 0 < q) (eds : ds = p1 + p2 - p12)
    (eWc : Wc = π * ds ^ 2 * (2 * (p1 + p2) + p12 - 3 * (p1 - p2) ^ 2 / p12) / (3 * q ^ 2))
    (ees : es = (p1 - p2) / p12) (eh1s : h1s = ds * (1 - es) / q)
    (eh2s : h2s = ds * (1 + es) / q) :
    p1 * π * ((p1 + p2 - p12) * (p1 + p2 + p12) * (1 - ((p1 - p2) / p12) ^ 2) / q ^ 2 + h1s ^ 2) + p2 * π * ((p1 + p2 - p12) * (p1 + p2 + p12) * (1 - ((p1 - p2) / p12) ^ 2) / q ^ 2 + h2s ^ 2) - p12 * π * ((p1 + p2 - p12) * (p1 + p2 + p12) * (1 - ((p1 - p2) / p12) ^ 2) / q ^ 2) = 3 * Wc := by
  subst eh2s eh1s ees eWc eds
  field_simp
  ring

/-- The bulk Gibbs energy released by the critical lens, q times the volume of its two caps, is 2·Wc. -/
theorem critical_bulk_energy_release_eq_twice_barrier (p1 p2 p12 q ds Wc es h1s h2s : ℝ) (hp1 : 0 < p1) (hp2 : 0 < p2) (hp12 : 0 < p12)
    (hq : 0 < q) (eds : ds = p1 + p2 - p12)
    (eWc : Wc = π * ds ^ 2 * (2 * (p1 + p2) + p12 - 3 * (p1 - p2) ^ 2 / p12) / (3 * q ^ 2))
    (ees : es = (p1 - p2) / p12) (eh1s : h1s = ds * (1 - es) / q)
    (eh2s : h2s = ds * (1 + es) / q) :
    q * (π * h1s * (3 * ((p1 + p2 - p12) * (p1 + p2 + p12) * (1 - ((p1 - p2) / p12) ^ 2) / q ^ 2) + h1s ^ 2) / 6 + π * h2s * (3 * ((p1 + p2 - p12) * (p1 + p2 + p12) * (1 - ((p1 - p2) / p12) ^ 2) / q ^ 2) + h2s ^ 2) / 6) = 2 * Wc := by
  subst eh2s eh1s ees eWc eds
  field_simp
  ring

/-- If cap 1 is taller than its critical height by x > 0 and cap 2 is shorter than its critical height by x, the work of formation is Wc + π·p12·x², whatever the rim radius. -/
theorem work_at_critical_thickness_quadratic_in_height_shift (x u p1 p2 p12 q ds Wc es h1s h2s : ℝ) (hx : 0 < x) (hu : 0 < u) (hp1 : 0 < p1)
    (hp2 : 0 < p2) (hp12 : 0 < p12) (hq : 0 < q) (eds : ds = p1 + p2 - p12)
    (eWc : Wc = π * ds ^ 2 * (2 * (p1 + p2) + p12 - 3 * (p1 - p2) ^ 2 / p12) / (3 * q ^ 2))
    (ees : es = (p1 - p2) / p12) (eh1s : h1s = ds * (1 - es) / q)
    (eh2s : h2s = ds * (1 + es) / q) :
    p1 * π * (u + (h1s + x) ^ 2) + p2 * π * (u + (h2s - x) ^ 2) - p12 * π * u - q * (π * (h1s + x) * (3 * u + (h1s + x) ^ 2) / 6 + π * (h2s - x) * (3 * u + (h2s - x) ^ 2) / 6) = Wc + π * p12 * x ^ 2 := by
  subst eh2s eh1s ees eWc eds
  field_simp
  ring

/-- At fixed p1, p2 and q, the derivative of the closed-form critical work with respect to the parent interface energy p12 is −π·us, minus the area enclosed by the critical rim. -/
theorem barrier_derivative_eq_neg_critical_disc_area (p1 p2 p12 q ds es us : ℝ) (hp1 : 0 < p1) (hp2 : 0 < p2) (hp12 : 0 < p12) (hq : 0 < q)
    (eds : ds = p1 + p2 - p12) (ees : es = (p1 - p2) / p12)
    (eus : us = ds * (p1 + p2 + p12) * (1 - es ^ 2) / q ^ 2) :
    deriv (fun p12 ↦ π * (p1 + p2 - p12) ^ 2 * (2 * (p1 + p2) + p12 - 3 * (p1 - p2) ^ 2 / p12) / (3 * q ^ 2)) p12 = (-π) * us := by
  subst eus ees eds
  have hder : HasDerivAt (fun p12 ↦ π * (p1 + p2 - p12) ^ 2 * (2 * (p1 + p2) + p12 - 3 * (p1 - p2) ^ 2 / p12) / (3 * q ^ 2)) _ p12 :=
    (((((hasDerivAt_id' _).const_sub (p1 + p2)).fun_pow 2).const_mul π).fun_mul (((hasDerivAt_id' _).const_add (2 * (p1 + p2))).fun_sub ((hasDerivAt_const _ (3 * (p1 - p2) ^ 2)).fun_div (hasDerivAt_id' _) (by positivity)))).div_const (3 * q ^ 2)
  rw [hder.deriv]
  field_simp
  ring

/-- For p1 ≠ p2, the closed-form critical work evaluated at p12 = p1−p2 equals 16π·p2³/(3q²), the barrier of a sphere inside parent 2. -/
theorem barrier_formula_at_lower_end_eq_sphere_barrier (p1 p2 q : ℝ) (hp1 : 0 < p1) (hp2 : 0 < p2) (hq : 0 < q) (hne : p1 - p2 ≠ 0) :
    π * (p1 + p2 - (p1 - p2)) ^ 2 * (2 * (p1 + p2) + (p1 - p2) - 3 * (p1 - p2) ^ 2 / (p1 - p2)) / (3 * q ^ 2) = 16 * π * p2 ^ 3 / (3 * q ^ 2) := by
  field_simp
  ring

/-- A lens whose caps both have height x and whose squared rim radius is (p1+p2)x/q has the work of formation π(ds(p1+p2)x/q − q·x³/3). -/
theorem work_along_equal_height_path (x p1 p2 p12 q ds : ℝ) (hx : 0 < x) (hp1 : 0 < p1) (hp2 : 0 < p2) (hp12 : 0 < p12)
    (hq : 0 < q) (eds : ds = p1 + p2 - p12) :
    p1 * π * ((p1 + p2) * x / q + x ^ 2) + p2 * π * ((p1 + p2) * x / q + x ^ 2) - p12 * π * ((p1 + p2) * x / q) - q * (π * x * (3 * ((p1 + p2) * x / q) + x ^ 2) / 6 + π * x * (3 * ((p1 + p2) * x / q) + x ^ 2) / 6) = π * (ds * (p1 + p2) * x / q - q * x ^ 3 / 3) := by
  subst eds
  field_simp
  ring

end NucleationBarrierOfALensAt
